import Mathlib

/-!
# Negative channel potential in a NAND string as the word lines fall

In a NAND string, interior cells and their links form a channel segment, at uniform potential Vs, between two end cells of threshold Vth. The common word-line voltage uw falls to zero. The segment is grounded until uw = Vth, then keeps its charge while the end cells are off. A cell's overdrive is uw minus source potential minus threshold; a conducting interior cell holds charge −(gate capacitance)·(overdrive). The links, of capacitance Cs to ground, hold Cs·Vs.

C1, C2, C3 are gate capacitances and V1, V2, V3 thresholds of interior cells. Ca is the summed interior gate capacitance, except in pinned_segment_charge_derivative, where it is the total capacitance, links included. g is the summed gate capacitance divided by the total capacitance. Where the end-cell threshold depends on the source potential, it is Vth + gb·Vs, with constant gb.
-/

open Real

namespace NegativeChannelPotentialInANand

/-- The charge of three conducting interior cells and the links equals the total capacitance times Vs, minus the summed gate capacitance times uw, plus C1·V1 + C2·V2 + C3·V3. -/
theorem segment_charge_of_three_cells (uw Vs V1 V2 V3 C1 C2 C3 Cs : ℝ) (hC1 : 0 < C1) (hC2 : 0 < C2) (hC3 : 0 < C3)
    (hCs : 0 < Cs) :
    (-C1) * (uw - Vs - V1) - C2 * (uw - Vs - V2) - C3 * (uw - Vs - V3) + Cs * Vs = (C1 + C2 + C3 + Cs) * Vs - (C1 + C2 + C3) * uw + C1 * V1 + C2 * V2 + C3 * V3 := by
  ring

/-- For conducting interior cells with a common threshold V1, the segment's charge at the potential −Ca/(Ca + Cs)·(Vth − uw) equals −Ca·(Vth − V1) for every uw. This is its charge when the end cells turn off. -/
theorem divider_potential_keeps_turn_off_charge (uw V1 Cs Ca Vth : ℝ) (hCs : 0 < Cs) (hCa : 0 < Ca) (hVth : 0 < Vth) :
    (-Ca) * (uw - (-Ca) / (Ca + Cs) * (Vth - uw) - V1) + Cs * ((-Ca) / (Ca + Cs) * (Vth - uw)) = (-Ca) * (Vth - V1) := by
  field_simp
  ring

/-- The magnitude Ca·(1 − Ca/(Ca + Cs))·Vth of the electron charge that the gates release between uw = Vth and uw = 0 equals Ca·Cs·Vth/(Ca + Cs), the magnitude that the links gain. -/
theorem charge_released_by_gates_eq_series_capacitance_mul_threshold (Cs Ca Vth : ℝ) (hCs : 0 < Cs) (hCa : 0 < Ca) (hVth : 0 < Vth) :
    Ca * (1 - Ca / (Ca + Cs)) * Vth = Ca * Cs * Vth / (Ca + Cs) := by
  field_simp
  ring

/-- With its source at the segment potential −g·(Vth − uw), an end cell has the overdrive −(1 − g)·(Vth − uw). -/
theorem end_cell_overdrive_on_floating_segment (uw Vth g : ℝ) (hVth : 0 < Vth) (hg : 0 < g) :
    uw - (-g) * (Vth - uw) - Vth = (-(1 - g)) * (Vth - uw) := by
  ring

/-- At the segment potential −g·(Vth − uw), an interior cell of threshold V1 has the overdrive g·Vth − V1 + (1 − g)·uw. -/
theorem interior_cell_overdrive_on_floating_segment (uw V1 Vth g : ℝ) (hVth : 0 < Vth) (hg : 0 < g) :
    uw - (-g) * (Vth - uw) - V1 = g * Vth - V1 + (1 - g) * uw := by
  ring

/-- With its source at Vs = −g·(Vth − uw), an end cell of threshold Vth + gb·Vs has the overdrive −(1 − (1 + gb)·g)·(Vth − uw). -/
theorem end_cell_overdrive_with_source_dependent_threshold (uw Vth gb g : ℝ) (hVth : 0 < Vth) (hgb : 0 < gb) (hg : 0 < g) :
    uw - (-g) * (Vth - uw) - (Vth + gb * ((-g) * (Vth - uw))) = (-(1 - (1 + gb) * g)) * (Vth - uw) := by
  ring

/-- With the segment pinned at −(Vth − uw)/(1 + gb), its charge, up to a constant, is −Ca·(Vth − uw)/(1 + gb) − g·Ca·uw, where Ca is the total capacitance. The derivative of this charge with respect to uw is Ca·(1/(1 + gb) − g). -/
theorem pinned_segment_charge_derivative (uw Ca Vth gb g : ℝ) (hCa : 0 < Ca) (hVth : 0 < Vth) (hgb : 0 < gb) (hg : 0 < g) :
    deriv (fun uw ↦ (-Ca) * (Vth - uw) / (1 + gb) - g * Ca * uw) uw = Ca * (1 / (1 + gb) - g) := by
  have hder : HasDerivAt (fun uw ↦ (-Ca) * (Vth - uw) / (1 + gb) - g * Ca * uw) _ uw :=
    ((((hasDerivAt_id' _).const_sub Vth).const_mul (-Ca)).div_const (1 + gb)).fun_sub ((hasDerivAt_id' _).const_mul (g * Ca))
  rw [hder.deriv]
  ring

end NegativeChannelPotentialInANand
